import Mathlib

/-!
# Pressure-drop oscillations in an evaporator fed through an elastic hose

A constant coolant flow passes through an elastic hose and a valved feed line, then boils in a uniformly heated channel. Properties and outlet pressure are constant, liquid and vapour move together in equilibrium, and only the hose stores mass.

u is channel mass flow divided by the boiling-onset flow ṁ_b. Nn = (hₛ/hₗᵥ)(ρₗ/ρᵥ−1), with subcooling enthalpy hₛ, latent heat hₗᵥ, and liquid and vapour densities ρₗ, ρᵥ. Kz is the feed line's loss coefficient; Kk is the channel's Darcy factor times length over hydraulic diameter. P = ṁ_b²/(2ρₗA²), with channel cross-section A.

The thin, fixed-length hose has inner diameter ds, wall thickness es, Young's modulus Es, Poisson's ratio ns and pressure ps above the outlet.

ma and pa are small disturbances of channel mass flow and hose pressure. Is is inertance, Cs compliance (mass per pressure), Ss the slope of steady pressure drop against mass flow.
-/

open Real

namespace PressureDropOscillationsInAnEvaporator

/-- In the boiling range and in units of P, the feed-line loss, the channel's wall friction and the increase of momentum flux add up to (Kz + Kk)u² + (Kk·Nn/2)u(1 − u)² + 2Nn·u(1 − u). -/
theorem pressure_drop_sum_of_feed_friction_acceleration (u Nn Kk Kz : ℝ) (hu : 0 < u) (hNn : 0 < Nn) (hKk : 0 < Kk) (hKz : 0 < Kz) :
    Kz * u ^ 2 + Kk * u ^ 2 * (1 + Nn * (1 - u) ^ 2 / (2 * u)) + 2 * u ^ 2 * Nn * (1 - u) / u = (Kz + Kk) * u ^ 2 + Kk * Nn / 2 * u * (1 - u) ^ 2 + 2 * Nn * u * (1 - u) := by
  field_simp
  ring

/-- The expression for the slope of the steady pressure drop in the boiling range, in units of P/ṁ_b, equals au² − bu + c with a = 3Kk·Nn/2, b = 2Kk·Nn + 4Nn − 2(Kz + Kk) and c = Kk·Nn/2 + 2Nn. -/
theorem pressure_drop_slope_as_quadratic (u Nn Kk Kz : ℝ) (hu : 0 < u) (hNn : 0 < Nn) (hKk : 0 < Kk) (hKz : 0 < Kz) :
    2 * (Kz + Kk) * u + Kk * Nn / 2 * (1 - u) * (1 - 3 * u) + 2 * Nn * (1 - 2 * u) = 3 * Kk * Nn / 2 * u ^ 2 - (2 * Kk * Nn + 4 * Nn - 2 * (Kz + Kk)) * u + Kk * Nn / 2 + 2 * Nn := by
  ring

/-- With hoop stress σ = ps·ds/(2es) and axial stress ns·σ, the hoop strain is ε = (σ − ns²σ)/Es. The ratio (1 + ε)² of the hose's cross-section to its unstrained value has the derivative (1 − ns²)ds/(Es·es) with respect to ps at ps = 0. -/
theorem hose_relative_area_change_per_pressure (ds es Es ns : ℝ) (hds : 0 < ds) (hes : 0 < es) (hEs : 0 < Es) (hns : 0 < ns) :
    deriv (fun ps ↦ (1 + (ps * ds / (2 * es) - ns * ns * ps * ds / (2 * es)) / Es) ^ 2) 0 = (1 - ns ^ 2) * ds / (Es * es) := by
  have hder : HasDerivAt (fun ps ↦ (1 + (ps * ds / (2 * es) - ns * ns * ps * ds / (2 * es)) / Es) ^ 2) _ 0 :=
    ((((((hasDerivAt_id' _).mul_const ds).div_const (2 * es)).fun_sub ((((hasDerivAt_id' _).const_mul (ns * ns)).mul_const ds).div_const (2 * es))).div_const Es).const_add 1).fun_pow 2
  rw [hder.deriv]
  ring

/-- With the linearised rates d(ma)/dt = (pa − Ss·ma)/Is and d(pa)/dt = −ma/Cs, the chain-rule expression for the rate of change of (Is·ma² + Cs·pa²)/2, which is ρₗ times the disturbance energy, equals −Ss·ma². -/
theorem disturbance_energy_rate_eq_neg_slope_mul_flow_sq (Is Cs Ss pa ma : ℝ) (hIs : 0 < Is) (hCs : 0 < Cs) :
    deriv (fun ma ↦ (Is * ma ^ 2 + Cs * pa ^ 2) / 2) ma * (pa - Ss * ma) / Is + deriv (fun pa ↦ (Is * ma ^ 2 + Cs * pa ^ 2) / 2) pa * ((-ma) / Cs) = (-Ss) * ma ^ 2 := by
  have hder1 : HasDerivAt (fun ma ↦ (Is * ma ^ 2 + Cs * pa ^ 2) / 2) _ ma :=
    ((((hasDerivAt_id' _).fun_pow 2).const_mul Is).add_const (Cs * pa ^ 2)).div_const 2
  have hder2 : HasDerivAt (fun pa ↦ (Is * ma ^ 2 + Cs * pa ^ 2) / 2) _ pa :=
    ((((hasDerivAt_id' _).fun_pow 2).const_mul Cs).const_add (Is * ma ^ 2)).div_const 2
  rw [hder1.deriv, hder2.deriv]
  field_simp
  ring

/-- The expression for the slope in the boiling range, in units of P/ṁ_b and divided by 2u, equals Kz + Kk − F(u), with the threshold function F(u) = Nn[Kk + 2 − 3Kk·u/4 − (Kk + 4)/(4u)]. -/
theorem slope_div_two_u_eq_losses_sub_threshold (u Nn Kk Kz : ℝ) (hu : 0 < u) (hNn : 0 < Nn) (hKk : 0 < Kk) (hKz : 0 < Kz) :
    (2 * (Kz + Kk) * u + Kk * Nn / 2 * (1 - u) * (1 - 3 * u) + 2 * Nn * (1 - 2 * u)) / (2 * u) = Kz + Kk - Nn * (Kk + 2 - 3 * Kk * u / 4 - (Kk + 4) / (4 * u)) := by
  field_simp
  ring

/-- For u > 0, the threshold function F(u), the value of Kz + Kk at which the slope vanishes, has the derivative Nn[−3Kk/4 + (Kk + 4)/(4u²)] with respect to u. -/
theorem threshold_function_derivative (u Nn Kk : ℝ) (hu : 0 < u) (hNn : 0 < Nn) (hKk : 0 < Kk) :
    deriv (fun u ↦ Nn * (Kk + 2 - 3 * Kk * u / 4 - (Kk + 4) / (4 * u))) u = Nn * ((-3) * Kk / 4 + (Kk + 4) / (4 * u ^ 2)) := by
  have hder : HasDerivAt (fun u ↦ Nn * (Kk + 2 - 3 * Kk * u / 4 - (Kk + 4) / (4 * u))) _ u :=
    (((((hasDerivAt_id' _).const_mul (3 * Kk)).div_const 4).const_sub (Kk + 2)).fun_sub ((hasDerivAt_const _ (Kk + 4)).fun_div ((hasDerivAt_id' _).const_mul 4) (by positivity))).const_mul Nn
  rw [hder.deriv]
  ring

end PressureDropOscillationsInAnEvaporator
